import Mathlib

/-!
# Surface response of a dielectric half-space and the non-retarded Lifshitz energy

Two neutral half-spaces attract across a vacuum gap of width d, treated at zero temperature in the non-retarded random-phase approximation. Each has a sharp surface and a local, isotropic dielectric function, with value ep at imaginary frequency i·x. One body fills z < 0. An applied potential exp(q·z), with in-plane wave number q and unit surface amplitude, gives the total potential exp(q·z) − r·exp(−q·z) outside and t·exp(q·z) inside, where r = (ep − 1)/(ep + 1) and t = 2/(ep + 1). Derivatives are with respect to z, at z = 0. The energy per area is ħ/(4π²) times the integral over x of −Li₃(r₁r₂)/(4d²), with r₁, r₂ the bodies' reflection coefficients and Li₃ the trilogarithm. The Hamaker constant is A_H = (3ħ/(4π))∫Li₃(r₁r₂)dx, over x ≥ 0. For one oscillator, ep = 1 + Om²/(nu² + x²), with strength Om² and resonance frequency nu.
-/

open Real

namespace SurfaceResponseOfADielectricHalf

/-- The coefficients r = (ep − 1)/(ep + 1) and t = 2/(ep + 1) satisfy 1 − r = t, so the outside and inside potentials agree at the surface. -/
theorem potential_continuous_at_surface (ep : ℝ) (hep : 0 < ep) :
    1 - (ep - 1) / (ep + 1) = 2 / (ep + 1) := by
  field_simp
  ring

/-- At z = 0, the z-derivative of the outside potential equals ep times that of the inside potential. This is the continuity of the normal electric displacement. -/
theorem normal_displacement_continuous_at_surface (q ep : ℝ) (hq : 0 < q) (hep : 0 < ep) :
    deriv (fun z ↦ exp (q * z) - (ep - 1) / (ep + 1) * exp ((-q) * z)) 0 = ep * deriv (fun z ↦ 2 / (ep + 1) * exp (q * z)) 0 := by
  have hder1 : HasDerivAt (fun z ↦ exp (q * z) - (ep - 1) / (ep + 1) * exp ((-q) * z)) _ 0 :=
    ((hasDerivAt_id' _).const_mul q).exp.fun_sub (((hasDerivAt_id' _).const_mul (-q)).exp.const_mul ((ep - 1) / (ep + 1)))
  have hder2 : HasDerivAt (fun z ↦ 2 / (ep + 1) * exp (q * z)) _ 0 :=
    ((hasDerivAt_id' _).const_mul q).exp.const_mul (2 / (ep + 1))
  rw [hder1.deriv, hder2.deriv]
  field_simp
  ring

/-- The induced surface charge density divided by ε₀, written as (1 − ep) times the z-derivative of the inside potential at z = 0, equals −2q·r. -/
theorem induced_surface_charge_eq_neg_two_q_mul_reflection (q ep : ℝ) (hq : 0 < q) (hep : 0 < ep) :
    (1 - ep) * deriv (fun z ↦ 2 / (ep + 1) * exp (q * z)) 0 = (-2) * q * (ep - 1) / (ep + 1) := by
  have hder : HasDerivAt (fun z ↦ 2 / (ep + 1) * exp (q * z)) _ 0 :=
    ((hasDerivAt_id' _).const_mul q).exp.const_mul (2 / (ep + 1))
  rw [hder.deriv]
  simp
  ring

/-- The product of the factors 1/(4π²) and −1/(4d²) in the energy per area equals −(3/(4π))/(12πd²), the prefactor of the form −A_H/(12πd²) with ħ and the frequency integral left out. -/
theorem lifshitz_prefactor_in_hamaker_form (d : ℝ) (hd : 0 < d) :
    1 / (4 * π ^ 2) * ((-1) / (4 * d ^ 2)) = (-(3 / (4 * π))) / (12 * π * d ^ 2) := by
  ring

/-- For one oscillator with positive x, nu and Om, the reflection coefficient (ep − 1)/(ep + 1) equals (Om²/2)/(nu² + Om²/2 + x²). -/
theorem single_oscillator_reflection_coefficient (x nu Om : ℝ) (hx : 0 < x) (hnu : 0 < nu) (hOm : 0 < Om) :
    Om ^ 2 / (nu ^ 2 + x ^ 2) / (2 + Om ^ 2 / (nu ^ 2 + x ^ 2)) = Om ^ 2 / 2 / (nu ^ 2 + Om ^ 2 / 2 + x ^ 2) := by
  field_simp
  ring

end SurfaceResponseOfADielectricHalf
